import Mathlib

/-!
# Half sum and half difference of Kohn–Sham response amplitudes

A closed-shell Kohn–Sham ground state with real orbitals responds to first order to a uniform oscillating field of amplitude E₀. The total potential changes by E₀(w exp(−izt/ħ) + c.c.), and an occupied orbital φₖ, apart from its stationary phase, by E₀[φₖ⁺ exp(−izt/ħ) + (φₖ⁻)* exp(izt/ħ)]. With ground-state Hamiltonian h₀, the response orbitals obey ±z φₖ^± = (h₀ − εₖ)φₖ^± + wφₖ. The theorems concern their components along one empty orbital φₛ.

Here zs is the real photon energy z = ħω, ds is the level difference εₛ − εₖ, and ws is the matrix element ⟨φₛ, wφₖ⟩, including the Hartree and exchange-correlation response. All three are assumed positive, with zs ≠ ds. The amplitudes xp = ⟨φₛ, φₖ⁺⟩ and xm = ⟨φₛ, φₖ⁻⟩ are taken as the solutions xp = ws/(zs − ds) and xm = ws/(−zs − ds).
-/

open Real

namespace HalfSumAndHalfDifferenceOf

/-- For one occupied–empty pair off resonance, the photon energy times the half sum of the two response amplitudes equals the level difference times their half difference. -/
theorem photon_energy_mul_half_sum_eq_gap_mul_half_difference (zs ds ws xm xp : ℝ) (hzs : 0 < zs) (hds : 0 < ds) (hws : 0 < ws) (hne : (-zs) - ds ≠ 0)
    (hne1 : zs - ds ≠ 0) (exm : xm = ws / ((-zs) - ds)) (exp : xp = ws / (zs - ds)) :
    zs * (xp + xm) / 2 = ds * (xp - xm) / 2 := by
  subst exp exm
  field_simp
  ring

/-- For one occupied–empty pair off resonance, the photon energy times the half difference of the two response amplitudes equals the level difference times their half sum, plus the matrix element of the perturbing potential. -/
theorem photon_energy_mul_half_difference_eq_gap_mul_half_sum_add_source (zs ds ws xm xp : ℝ) (hzs : 0 < zs) (hds : 0 < ds) (hws : 0 < ws) (hne : (-zs) - ds ≠ 0)
    (hne1 : zs - ds ≠ 0) (exm : xm = ws / ((-zs) - ds)) (exp : xp = ws / (zs - ds)) :
    zs * (xp - xm) / 2 = ds * (xp + xm) / 2 + ws := by
  subst exp exm
  field_simp
  ring

end HalfSumAndHalfDifferenceOf
